import Mathlib

/-!
# Backscattering in a silicon transistor and its mobility correction

A fully depleted silicon-on-insulator n-channel transistor is in saturation at fixed gate voltage. Nondegenerate carriers enter the channel over the source barrier, and a fraction r of their flux returns; the drain sends none back over the barrier. The mean free path is la, and el is the distance over which the barrier falls by kT, with r = el/(el + la).

When r is extracted from the temperature dependence of current and threshold voltage, rr is the value obtained with mobility ∝ T^(−3/2). A second scattering channel with temperature-independent mobility is then added by Matthiessen's rule, and u is its share of the inverse mobility. With the field near the barrier top uniform and independent of temperature, the same measured data give the corrected coefficient rr/(1 − 3u(1 + rr)/4).
-/

open Real

namespace BackscatteringInASiliconTransistorAnd

/-- For the backscattering coefficient r = el/(el + la), the ratio (1 − r)/(1 + r) equals x/(x + 2), where x = la/el is the mean free path divided by the backscattering length. -/
theorem flux_ratio_eq_of_mean_free_path_and_backscattering_length (la el : ℝ) (hla : 0 < la) (hel : 0 < el) :
    (1 - el / (el + la)) / (1 + el / (el + la)) = la / el / (la / el + 2) := by
  field_simp
  ring

/-- The derivative of the corrected backscattering coefficient with respect to the share u, taken at u = 0, is 3·rr·(1 + rr)/4. -/
theorem deriv_corrected_backscattering_at_zero_share (rr : ℝ) (hrr : 0 < rr) (hne : 1 - 3 * 0 * (1 + rr) / 4 ≠ 0) :
    deriv (fun u ↦ rr / (1 - 3 * u * (1 + rr) / 4)) 0 = 3 * rr * (1 + rr) / 4 := by
  have hder : HasDerivAt (fun u ↦ rr / (1 - 3 * u * (1 + rr) / 4)) _ 0 :=
    (hasDerivAt_const _ rr).fun_div (((((hasDerivAt_id' _).const_mul 3).mul_const (1 + rr)).div_const 4).const_sub 1) (by positivity)
  rw [hder.deriv]
  ring

end BackscatteringInASiliconTransistorAnd
